import Mathlib

/-!
# The fastest grit sequence for removing inherited damage from a wafer

A wafer worked with grit size a₀ is finished in stages down to size a_f. Size a leaves damage of depth c·a and removes material at speed k·a. Each stage removes all inherited damage and needs a changeover time τ. In units of c/k, a stage takes th plus its size ratio (previous size over current size), where th = τk/c. With L = ln(a₀/a_f), n equal-ratio stages take n(th + exp(L/n)); n is treated as real. The ideal ratio, which minimises this time, satisfies r(ln r − 1) = th. Throughout, r is a size ratio, u and v are logarithmic departures of stage ratios from r, and φ(u) = eᵘ − 1 − u. Only in the theorem on an intermediate grit size x, L and n instead mean the preceding and following grit sizes.
-/

open Real

namespace TheFastestGritSequenceForRemoving

/-- For three stages with size ratios r·exp(u), r·exp(v) and r·exp(−u − v), whose geometric mean is r, the ratios sum to 3r + r·(φ(u) + φ(v) + φ(−u − v)). -/
theorem three_stage_ratio_sum_eq_equal_ratio_sum_add_excess (u v r : ℝ) (hr : 0 < r) :
    r * exp u + r * exp v + r * exp ((-u) - v) = 3 * r + r * (exp u - 1 - u + (exp v - 1 - v) + (exp ((-u) - v) - 1 + u + v)) := by
  ring

/-- For an intermediate grit size x between a preceding size L and a following size n, the two stages have polishing time L/x + x/n in units of c/k. Its derivative with respect to x vanishes at the geometric mean x = √(L·n), stated with 1 added to both sides. -/
theorem two_stage_time_stationary_at_geometric_mean_size (L n : ℝ) (hL : 0 < L) (hn : 0 < n) :
    1 + deriv (fun x ↦ L / x + x / n) (√(L * n)) = 1 := by
  have hder : HasDerivAt (fun x ↦ L / x + x / n) _ (√(L * n)) :=
    ((hasDerivAt_const _ L).fun_div (hasDerivAt_id' _) (by positivity)).fun_add ((hasDerivAt_id' _).div_const n)
  rw [hder.deriv]
  field_simp
  rw [Real.sq_sqrt (by positivity)]
  ring

/-- For positive L, th and n, the total time n(th + exp(L/n)) of n equal-ratio stages, in units of c/k, has derivative th + exp(L/n)·(1 − L/n) with respect to n. -/
theorem deriv_total_time_wrt_stage_number (L th n : ℝ) (hL : 0 < L) (hth : 0 < th) (hn : 0 < n) :
    deriv (fun n ↦ n * (th + exp (L / n))) n = th + exp (L / n) * (1 - L / n) := by
  have hder : HasDerivAt (fun n ↦ n * (th + exp (L / n))) _ n :=
    (hasDerivAt_id' _).fun_mul (((hasDerivAt_const _ L).fun_div (hasDerivAt_id' _) (by positivity)).exp.const_add th)
  rw [hder.deriv]
  field_simp
  ring

/-- The expression r(ln r − 1), which equals the scaled changeover time th at the ideal ratio, has derivative ln r with respect to r for r > 0. -/
theorem deriv_ideal_ratio_condition_eq_log (r : ℝ) (hr : 0 < r) :
    deriv (fun r ↦ r * (log r - 1)) r = log r := by
  have hder : HasDerivAt (fun r ↦ r * (log r - 1)) _ r :=
    (hasDerivAt_id' _).fun_mul (((hasDerivAt_id' _).log (by positivity)).sub_const 1)
  rw [hder.deriv]
  field_simp
  ring

/-- For r > 0 with ln r ≠ 0, the derivative of 1/ln r with respect to r, divided by ln r, equals −1/(r(ln r)³). This is the chain-rule expression for the second derivative of the ideal ratio with respect to th, given the slope dr/dth = 1/ln r. -/
theorem deriv_ideal_ratio_slope_div_log (r : ℝ) (hr : 0 < r) (hne : log r ≠ 0) (hne1 : r * (log r) ^ 3 ≠ 0) :
    deriv (fun r ↦ 1 / log r) r / log r = (-1) / (r * (log r) ^ 3) := by
  have hder : HasDerivAt (fun r ↦ 1 / log r) _ r :=
    (hasDerivAt_const _ 1).fun_div ((hasDerivAt_id' _).log (by positivity)) hne
  rw [hder.deriv]
  ring

/-- With th written as r(ln r − 1) in terms of the ideal ratio r, the time th + r·exp(u) of a stage of ratio r·exp(u), in units of c/k, equals r·(ln r + u + φ(u)). -/
theorem stage_time_eq_log_ratio_term_add_excess (u r : ℝ) (hr : 0 < r) :
    r * (log r - 1) + r * exp u = r * (log r + u + (exp u - 1 - u)) := by
  ring

end TheFastestGritSequenceForRemoving
